import Mathlib

/-!
# Free-flight functions for molecular flow through a slit

Gas molecules fly, without colliding with one another, through a slit between two parallel walls of unlimited lateral width. They enter from an equilibrium reservoir, and the walls re-emit them according to the cosine law. The variable u > 0 is a distance along the slit axis, in units of the wall spacing; derivatives are taken with respect to u.

Three expressions are taken from the flight geometry. τ(u) = √(1 + u²) − u is the probability that an entering molecule covers the axial distance u without touching a wall. E(u) = (1 − u/√(1 + u²))/2 is the probability that a molecule emitted by a wall passes, in that flight, the cross-section at distance u on a given side. K(u) = 1/(2(√(1 + u²))³) is the probability density of the axial displacement in a wall-to-wall flight. The theorems write these expressions out and verify derivative relations between them.
-/

open Real

namespace FreeFlightFunctionsForMolecularFlow

/-- For u > 0, minus one half of the derivative of the direct transmission probability τ(u) = √(1 + u²) − u equals the passing probability E(u) = (1 − u/√(1 + u²))/2. -/
theorem passing_probability_eq_neg_half_deriv_direct_transmission (u : ℝ) (hu : 0 < u) :
    (-deriv (fun u ↦ √(1 + u ^ 2) - u) u) / 2 = (1 - u / √(1 + u ^ 2)) / 2 := by
  have hder : HasDerivAt (fun u ↦ √(1 + u ^ 2) - u) _ u :=
    ((((hasDerivAt_id' _).fun_pow 2).const_add 1).sqrt (by positivity)).fun_sub (hasDerivAt_id' _)
  rw [hder.deriv]
  ring

/-- For u > 0, minus the derivative of the passing probability E(u) equals the density K(u) = 1/(2(√(1 + u²))³) of the axial displacement in a wall-to-wall flight. -/
theorem neg_deriv_passing_probability_eq_displacement_density (u : ℝ) (hu : 0 < u) :
    -deriv (fun u ↦ (1 - u / √(1 + u ^ 2)) / 2) u = 1 / (2 * (√(1 + u ^ 2)) ^ 3) := by
  have hder : HasDerivAt (fun u ↦ (1 - u / √(1 + u ^ 2)) / 2) _ u :=
    (((hasDerivAt_id' _).fun_div ((((hasDerivAt_id' _).fun_pow 2).const_add 1).sqrt (by positivity)) (by positivity)).const_sub 1).div_const 2
  rw [hder.deriv]
  field_simp
  rw [Real.sq_sqrt (by positivity)]
  ring

end FreeFlightFunctionsForMolecularFlow
